import Mathlib

/-!
# Plane-stress stiffnesses of a cubic (001) wafer

A thin wafer of a cubic crystal, such as silicon, is heated in stripes and deforms in its plane. Its surface is (001), with x along [100] and y along [010]. The wafer stays flat and its faces are stress-free. The symbols c11 and c12 are the cubic elastic constants C₁₁ and C₁₂, both taken as positive. With zero stress normal to the faces, they reduce to the plane-stress stiffnesses Q₁₁ = c11 − c12²/c11 and Q₁₂ = c12 − c12²/c11. These expressions are taken as given and appear written out in the theorems. The ratio Q₁₂/Q₁₁ defines the in-plane Poisson ratio ν for this orientation. The sum Q₁₁ + Q₁₂ is the stiffness against equal elastic strains along x and y. The theorems are algebraic identities for this ratio and this sum.
-/

open Real

namespace PlaneStressStiffnessesOfACubic

/-- For positive c11 and c12 and nonzero Q₁₁, the in-plane Poisson ratio Q₁₂/Q₁₁ equals c12/(c11 + c12). -/
theorem in_plane_poisson_ratio_from_cubic_constants (c11 c12 : ℝ) (hc11 : 0 < c11) (hc12 : 0 < c12) (hne : c11 - c12 ^ 2 / c11 ≠ 0) :
    (c12 - c12 ^ 2 / c11) / (c11 - c12 ^ 2 / c11) = c12 / (c11 + c12) := by
  grind

/-- For positive c11 and c12, the sum of the plane-stress stiffnesses Q₁₁ + Q₁₂ equals (c11 − c12)(c11 + 2·c12)/c11. -/
theorem plane_stress_stiffness_sum_factorization (c11 c12 : ℝ) (hc11 : 0 < c11) (hc12 : 0 < c12) :
    c11 - c12 ^ 2 / c11 + (c12 - c12 ^ 2 / c11) = (c11 - c12) * (c11 + 2 * c12) / c11 := by
  field_simp
  ring

end PlaneStressStiffnessesOfACubic
